import Mathlib

/-!
# Diffusion-limited recombination of vacancies and interstitials in germanium

In a model germanium film, self-interstitials (concentration I) and vacancies (concentration V) disappear only by pair recombination: dI/dt = dV/dt = −kk·I·V, so the excess V − I is conserved. Recombination is diffusion-limited, without long-range forces, and the rate constant kk has its steady-state value from the start.

A pair annihilates at the capture radius ac and has relative diffusivity dd. At distance rr from a defect, the steady partner concentration divided by its value far away is 1 − ac/rr. The rate constant is the inward flow through the capture sphere per unit far-away concentration.

Further, t is time, i0 is the initial interstitial concentration, and d > 0 is the vacancy excess, so i0 + d is the initial vacancy concentration. Isol denotes d·i0/((i0 + d)·exp(kk·d·t) − i0), the expression for I at time t; the corresponding vacancy concentration is Isol + d.
-/

open Real

namespace DiffusionLimitedRecombinationOfVacanciesAnd

/-- For the normalized concentration profile 1 − ac/rr, the inward diffusive flow through the capture sphere, 4π·ac²·dd times the radial derivative of the profile at rr = ac, equals 4π·ac·dd. -/
theorem inward_flow_at_capture_radius (ac dd : ℝ) (hac : 0 < ac) (hdd : 0 < dd) :
    4 * π * ac ^ 2 * dd * deriv (fun rr ↦ 1 - ac / rr) ac = 4 * π * ac * dd := by
  have hder : HasDerivAt (fun rr ↦ 1 - ac / rr) _ ac :=
    ((hasDerivAt_const _ ac).fun_div (hasDerivAt_id' _) (by positivity)).const_sub 1
  rw [hder.deriv]
  field_simp
  ring

/-- For positive i0, d, kk and t, and a nonzero denominator, the interstitial concentration I(t) = d·i0/((i0 + d)·exp(kk·d·t) − i0) satisfies the recombination rate equation dI/dt = −kk·I·(I + d). -/
theorem interstitial_decay_satisfies_rate_equation (i0 d kk t Isol : ℝ) (hi0 : 0 < i0) (hd : 0 < d) (hkk : 0 < kk) (ht : 0 < t)
    (hne : (i0 + d) * exp (kk * d * t) - i0 ≠ 0)
    (eIsol : Isol = d * i0 / ((i0 + d) * exp (kk * d * t) - i0)) :
    deriv (fun t ↦ d * i0 / ((i0 + d) * exp (kk * d * t) - i0)) t = (-kk) * Isol * (Isol + d) := by
  subst eIsol
  have hder : HasDerivAt (fun t ↦ d * i0 / ((i0 + d) * exp (kk * d * t) - i0)) _ t :=
    (hasDerivAt_const _ (d * i0)).fun_div ((((hasDerivAt_id' _).const_mul (kk * d)).exp.const_mul (i0 + d)).sub_const i0) hne
  rw [hder.deriv]
  grind

end DiffusionLimitedRecombinationOfVacanciesAnd
